import Mathlib

/-!
# Kelvin tensor of an isotropic elastic solid: elastic constants and the incompressible limit

A point force F at the origin of an unbounded, homogeneous, isotropic, linearly elastic solid produces the displacement uᵢ = GᵢⱼFⱼ. The Kelvin tensor, taken as given here, is Gᵢⱼ = Cn·[(3 − 4·nu)δᵢⱼ + nᵢnⱼ]/r, with Cn = 1/[16π·mu·(1 − nu)]. Here mu is the shear modulus, nu is Poisson's ratio, r is the distance of the point (x, y, z) from the origin, and n = (x, y, z)/r. The first Lamé constant is lam = 2·mu·nu/(1 − 2·nu), and kap = 1/[2(1 − nu)]. The symbol g3 is the zz component of G. The symbol o3 is the zz component of the Oseen tensor (δᵢⱼ + nᵢnⱼ)/(8π·mu·r) of Stokes flow, with mu in place of the viscosity. The theorems assume that mu, nu, x, y and z are positive wherever they occur and that denominators are nonzero.
-/

open Real

namespace KelvinTensorOfAnIsotropicElastic

/-- The combination lam + 2·mu of the Lamé constants equals 2·mu·(1 − nu)/(1 − 2·nu). -/
theorem lame_plus_twice_shear_modulus_in_terms_of_poisson_ratio (mu nu lam : ℝ) (hmu : 0 < mu) (hnu : 0 < nu) (hne : 1 - 2 * nu ≠ 0)
    (elam : lam = 2 * mu * nu / (1 - 2 * nu)) :
    lam + 2 * mu = 2 * mu * (1 - nu) / (1 - 2 * nu) := by
  subst elam
  field_simp
  ring

/-- The bulk modulus lam + 2·mu/3 equals 2·mu·(1 + nu)/[3(1 − 2·nu)]. -/
theorem bulk_modulus_in_terms_of_poisson_ratio (mu nu lam : ℝ) (hmu : 0 < mu) (hnu : 0 < nu) (hne : 1 - 2 * nu ≠ 0)
    (hne1 : 3 * (1 - 2 * nu) ≠ 0) (elam : lam = 2 * mu * nu / (1 - 2 * nu)) :
    lam + 2 * mu / 3 = 2 * mu * (1 + nu) / (3 * (1 - 2 * nu)) := by
  subst elam
  field_simp
  ring

/-- The ratio (lam + mu)/(lam + 2·mu) equals kap = 1/[2(1 − nu)]. -/
theorem lame_ratio_eq_kappa (mu nu kap lam : ℝ) (hmu : 0 < mu) (hnu : 0 < nu) (hne : 2 * (1 - nu) ≠ 0)
    (hne1 : 1 - 2 * nu ≠ 0) (hne2 : lam + 2 * mu ≠ 0) (ekap : kap = 1 / (2 * (1 - nu)))
    (elam : lam = 2 * mu * nu / (1 - 2 * nu)) :
    (lam + mu) / (lam + 2 * mu) = kap := by
  subst elam ekap
  field_simp
  ring

/-- At Poisson's ratio 1/2, the zz component of the Kelvin tensor equals the zz component of the Oseen tensor with mu in place of the viscosity. -/
theorem kelvin_zz_eq_oseen_zz_at_poisson_ratio_half (x y z mu r o3 : ℝ) (hx : 0 < x) (hy : 0 < y) (hz : 0 < z) (hmu : 0 < mu)
    (hne : 16 * π * mu * (1 - 1 / 2) ≠ 0) (er : r = √(x ^ 2 + y ^ 2 + z ^ 2))
    (eo3 : o3 = (1 + z ^ 2 / r ^ 2) / (8 * π * mu * r)) :
    1 / (16 * π * mu * (1 - 1 / 2)) * ((3 - 4 * (1 / 2)) / √(x ^ 2 + y ^ 2 + z ^ 2) + z ^ 2 / (√(x ^ 2 + y ^ 2 + z ^ 2)) ^ 3) = o3 := by
  subst eo3 er
  ring

/-- The zz component of the Kelvin tensor minus that of the Oseen tensor equals (1 − 2·nu)/[2(1 − nu)] times (1 − z²/r²)/(8π·mu·r). -/
theorem kelvin_zz_minus_oseen_zz (x y z mu nu Cn r g3 o3 : ℝ) (hx : 0 < x) (hy : 0 < y) (hz : 0 < z) (hmu : 0 < mu)
    (hnu : 0 < nu) (hne : 16 * π * mu * (1 - nu) ≠ 0) (hne1 : 2 * (1 - nu) ≠ 0)
    (eCn : Cn = 1 / (16 * π * mu * (1 - nu))) (er : r = √(x ^ 2 + y ^ 2 + z ^ 2))
    (eg3 : g3 = Cn * ((3 - 4 * nu) / r + z ^ 2 / r ^ 3))
    (eo3 : o3 = (1 + z ^ 2 / r ^ 2) / (8 * π * mu * r)) :
    g3 - o3 = (1 - 2 * nu) / (2 * (1 - nu)) * (1 - z ^ 2 / r ^ 2) / (8 * π * mu * r) := by
  subst eo3 eg3 er eCn
  grind

end KelvinTensorOfAnIsotropicElastic
